import Mathlib

/-!
# NMR multiplets of a spin 1/2 coupled to equivalent nuclei

A spin-1/2 nucleus A couples isotropically to equivalent spins of total spin K, without exchange or relaxation: H/h = ν_A A_z + ν_X K_z + J A·K. Here vx is ν_X, Ds is Δ = ν_A − ν_X > 0, Js is J, Ks is the quantum number K > 0, and rs is ν_X/ν_A. The conserved μ = m_A + M is us, where M (Ms) is the eigenvalue of K_z. The states |m_A, M⟩ = |½, μ−½⟩ and |−½, μ+½⟩ span a 2×2 block of H/h with off-diagonal element Jb_μ/2, where b_μ² = (K+½)² − μ². To first order in J, the A line at M has strength 1 + J·rs·(b²_{M+½} − b²_{M−½})/Δ. In the determinant, x is a trial eigenvalue in frequency units; in the binomial, x is a formal variable whose coefficients count partner spin states, giving weak-coupling, high-temperature line intensities.
-/

open Real

namespace NmrMultipletsOfASpinCoupled

/-- The characteristic polynomial of the 2×2 block at μ, the product of the diagonal elements each reduced by x minus the squared off-diagonal element, equals (ν_X μ − J/4 − x)² − R²/4, where R² = (Δ + Jμ)² + J²b_μ². -/
theorem block_characteristic_polynomial_completed_square (Ds Ks Js us vx x : ℝ) (hDs : 0 < Ds) (hKs : 0 < Ks) :
    ((vx + Ds) / 2 + vx * (us - 1 / 2) + Js * (us - 1 / 2) / 2 - x) * ((-(vx + Ds)) / 2 + vx * (us + 1 / 2) - Js * (us + 1 / 2) / 2 - x) - Js ^ 2 * (Ks * (Ks + 1) - (us - 1 / 2) * (us + 1 / 2)) / 4 = (vx * us - Js / 4 - x) ^ 2 - ((Ds + Js * us) ^ 2 + Js ^ 2 * ((Ks + 1 / 2) ^ 2 - us ^ 2)) / 4 := by
  ring

/-- The coefficient of J in the first-order strength of the A line at M, rs·(b²_{M+½} − b²_{M−½})/Δ, simplifies to −2·rs·M/Δ. -/
theorem line_strength_first_order_coefficient (Ds Ks Ms rs : ℝ) (hDs : 0 < Ds) (hKs : 0 < Ks) :
    rs * ((Ks + 1 / 2) ^ 2 - (Ms + 1 / 2) ^ 2 - ((Ks + 1 / 2) ^ 2 - (Ms - 1 / 2) ^ 2)) / Ds = (-2) * rs * Ms / Ds := by
  ring

/-- The state-counting polynomial (1 + x)⁴ of four spins 1/2, such as the protons coupled to ¹⁵N in ¹⁵NH₄⁺, has the coefficients 1, 4, 6, 4, 1. -/
theorem four_spin_half_counting_polynomial (x : ℝ) :
    (1 + x) ^ 4 = 1 + 4 * x + 6 * x ^ 2 + 4 * x ^ 3 + x ^ 4 := by
  ring

end NmrMultipletsOfASpinCoupled
